import Mathlib

/-!
# Displacement gradients of a screw dislocation in a cubic crystal

A straight screw dislocation with a Burgers vector of length b runs along z = [110] in a cubic crystal, treated as a linear elastic continuum. With x along [001] and y along [1 −1 0], the displacement along z is u = (b/2π) arctan(κy/x). Here κ = √(C₄₄/C′) and C′ = (C₁₁ − C₁₂)/2, where C₁₁, C₁₂ and C₄₄ are the elastic constants. The derivatives ∂u/∂x and ∂u/∂y give the strain along a diffraction vector, which sets the dislocation's contrast factor in diffraction line broadening.

The theorems take this form of u as given and differentiate arctan(κy/x), which is u divided by b/2π. In them, kp is κ, and xx and yy are the coordinates x and y measured from the dislocation line. All three are assumed positive.
-/

open Real

namespace DisplacementGradientsOfAScrewDislocation

/-- For positive κ, x and y, the derivative with respect to x of arctan(κy/x), the screw displacement in units of b/2π, is −κy/(x² + κ²y²). -/
theorem screw_displacement_x_derivative (kp xx yy : ℝ) (hkp : 0 < kp) (hxx : 0 < xx) (hyy : 0 < yy) :
    deriv (fun xx ↦ arctan (kp * yy / xx)) xx = (-kp) * yy / (xx ^ 2 + kp ^ 2 * yy ^ 2) := by
  have hder : HasDerivAt (fun xx ↦ arctan (kp * yy / xx)) _ xx :=
    ((hasDerivAt_const _ (kp * yy)).fun_div (hasDerivAt_id' _) (by positivity)).arctan
  rw [hder.deriv]
  field_simp
  ring

/-- For positive κ, x and y, the derivative with respect to y of arctan(κy/x), the screw displacement in units of b/2π, is κx/(x² + κ²y²). -/
theorem screw_displacement_y_derivative (kp xx yy : ℝ) (hkp : 0 < kp) (hxx : 0 < xx) (hyy : 0 < yy) :
    deriv (fun yy ↦ arctan (kp * yy / xx)) yy = kp * xx / (xx ^ 2 + kp ^ 2 * yy ^ 2) := by
  have hder : HasDerivAt (fun yy ↦ arctan (kp * yy / xx)) _ yy :=
    (((hasDerivAt_id' _).const_mul kp).div_const xx).arctan
  rw [hder.deriv]
  field_simp

end DisplacementGradientsOfAScrewDislocation
